import Mathlib

/-!
# Algebra and calculus steps in the beam-voltage scaling of electron-beam resist dose

Electrons of kinetic energy E cross a thin resist film, scattering in the nonrelativistic first Born approximation. For equal deposited energy density, the doses at energies E₁, E₂ obey Q₂/Q₁ = (E₂/E₁)(L₁/L₂), where Lᵢ = ln(bEᵢ/J), b = √(exp(1)/2), and J (Jj) is the film's mean excitation energy.

hb is ħ, ms the electron mass m, and ks is κ = e²/(4πε₀). k1, k2 are the beam electron's wavenumbers before and after a collision, q the magnitude of the wave-vector transfer. In hard collisions an unpolarised beam electron loses energy W to a free electron at rest; x = W/E. In the spin average, aa = 1/W and ab = 1/(E − W) are the direct and exchange amplitudes up to a common factor; in the J-derivative, aa = bE₁ and ab = bE₂. In the relativistic comparison, y = E/(mc²).
-/

open Real

namespace AlgebraAndCalculusStepsInThe

/-- The Born factor (k2/k1)(m/(2πħ²))²(4πκ/q²)², multiplied by the Jacobians dΩ/d(q²) = π/(k1·k2) for the solid angle Ω and d(q²)/dT = 2m/ħ², equals πκ²/(ET²). Here E = ħ²k1²/(2m) is the beam energy and T = ħ²q²/(2m) the recoil energy. -/
theorem born_cross_section_factor_in_recoil_energy (hb ms ks k1 k2 q : ℝ) (hhb : 0 < hb) (hms : 0 < ms) (hks : 0 < ks) (hk1 : 0 < k1)
    (hk2 : 0 < k2) (hq : 0 < q) :
    k2 / k1 * (ms / (2 * π * hb ^ 2)) ^ 2 * (4 * π * ks / q ^ 2) ^ 2 * (π / (k1 * k2)) * (2 * ms / hb ^ 2) = π * ks ^ 2 / (hb ^ 2 * k1 ^ 2 / (2 * ms) * (hb ^ 2 * q ^ 2 / (2 * ms)) ^ 2) := by
  field_simp
  ring

/-- Weighting the squared singlet amplitude (aa + ab)² by 1/4 and the squared triplet amplitude (aa − ab)² by 3/4 gives aa² + ab² − aa·ab. -/
theorem spin_average_of_singlet_and_triplet_squared_amplitudes (aa ab : ℝ) (haa : 0 < aa) (hab : 0 < ab) :
    (aa + ab) ^ 2 / 4 + 3 * (aa - ab) ^ 2 / 4 = aa ^ 2 + ab ^ 2 - aa * ab := by
  ring

/-- For x > 0 and x ≠ 1, the derivative of ln x + 1/(1 − x) + 2 ln|1 − x| is x[1/x² + 1/(1 − x)² − 1/(x(1 − x))]. This expression is the fractional energy loss times the dimensionless hard-collision cross section with exchange. -/
theorem antiderivative_of_hard_collision_stopping_integrand (x : ℝ) (hx : 0 < x) (hne : 1 - x ≠ 0) (hne1 : (1 - x) ^ 2 ≠ 0) (hne2 : x * (1 - x) ≠ 0) :
    deriv (fun x ↦ log x + 1 / (1 - x) + 2 * log (1 - x)) x = x * (1 / x ^ 2 + 1 / (1 - x) ^ 2 - 1 / (x * (1 - x))) := by
  have hder : HasDerivAt (fun x ↦ log x + 1 / (1 - x) + 2 * log (1 - x)) _ x :=
    (((hasDerivAt_id' _).log (by positivity)).fun_add ((hasDerivAt_const _ 1).fun_div ((hasDerivAt_id' _).const_sub 1) hne)).fun_add ((((hasDerivAt_id' _).const_sub 1).log hne).const_mul 2)
  rw [hder.deriv]
  field_simp
  ring

/-- For nonzero L₁ = ln(aa/Jj) and L₂ = ln(ab/Jj), the factor L₁/L₂ of the dose ratio has the logarithmic derivative J·[∂(L₁/L₂)/∂J]/(L₁/L₂) = 1/L₂ − 1/L₁ with respect to the mean excitation energy. -/
theorem log_derivative_of_dose_ratio_factor_in_mean_excitation_energy (Jj aa ab : ℝ) (hJj : 0 < Jj) (haa : 0 < aa) (hab : 0 < ab)
    (hne : log (aa / Jj) / log (ab / Jj) ≠ 0) (hne1 : log (ab / Jj) ≠ 0)
    (hne2 : log (aa / Jj) ≠ 0) :
    Jj * deriv (fun Jj ↦ log (aa / Jj) / log (ab / Jj)) Jj / (log (aa / Jj) / log (ab / Jj)) = 1 / log (ab / Jj) - 1 / log (aa / Jj) := by
  have hder : HasDerivAt (fun Jj ↦ log (aa / Jj) / log (ab / Jj)) _ Jj :=
    (((hasDerivAt_const _ aa).fun_div (hasDerivAt_id' _) (by positivity)).log (by positivity)).fun_div (((hasDerivAt_const _ ab).fun_div (hasDerivAt_id' _) (by positivity)).log (by positivity)) hne1
  rw [hder.deriv]
  field_simp
  ring

/-- For y > 0, the quotient mv²/(2E), written as (1 − 1/(1 + y)²)/(2y) with the relativistic speed v given by v²/c² = 1 − 1/(1 + y)², equals (1 + y/2)/(1 + y)². -/
theorem relativistic_ratio_of_half_mv_squared_to_kinetic_energy (y : ℝ) (hy : 0 < y) :
    (1 - 1 / (1 + y) ^ 2) / (2 * y) = (1 + y / 2) / (1 + y) ^ 2 := by
  field_simp
  ring

end AlgebraAndCalculusStepsInThe
